import Mathlib

/-!
# Vapour saturation of carrier gas bubbles rising through a volatile liquid

An insoluble, unreactive carrier gas rises as identical spherical bubbles through a pure volatile liquid at constant temperature and pressure. The gas is ideal, and the bubbles enter free of vapour. The saturation S is the mean vapour concentration in a bubble divided by its saturation value, and 1 − S is the shortfall.

For the saturation profile, the vapour is dilute, and the bubble diameter dd, the rise speed uu and the gas-side mass-transfer coefficient kt are constant. The molar flux of vapour from the wall into the bubble is kt times the difference between the saturation concentration and the mean concentration. The height above the point of entry is z.

For the delivered vapour, ys is the mole fraction of vapour in saturated gas, and ep is the shortfall of the gas leaving the liquid.
-/

open Real

namespace VapourSaturationOfCarrierGasBubbles

/-- For the saturation profile S(z) = 1 − exp(−6·kt·z/(dd·uu)), the rise speed times the derivative of S with respect to height equals 6·kt/dd times the shortfall 1 − S. -/
theorem exponential_saturation_satisfies_vapour_balance (z dd uu kt : ℝ) (hz : 0 < z) (hdd : 0 < dd) (huu : 0 < uu) (hkt : 0 < kt) :
    uu * deriv (fun z ↦ 1 - exp ((-6) * kt * z / (dd * uu))) z = 6 * kt / dd * exp ((-6) * kt * z / (dd * uu)) := by
  have hder : HasDerivAt (fun z ↦ 1 - exp ((-6) * kt * z / (dd * uu))) _ z :=
    (((hasDerivAt_id' _).const_mul ((-6) * kt)).div_const (dd * uu)).exp.const_sub 1
  rw [hder.deriv]
  field_simp

/-- One minus the ratio of the vapour carried per mole of carrier at shortfall ep to that carried by saturated gas, (1 − ep)(1 − ys)/(1 − (1 − ep)·ys), equals ep/(1 − (1 − ep)·ys). -/
theorem relative_deficit_of_delivered_vapour (ys ep : ℝ) (hys : 0 < ys) (hep : 0 < ep) (hne : 1 - (1 - ep) * ys ≠ 0) :
    1 - (1 - ep) * (1 - ys) / (1 - (1 - ep) * ys) = ep / (1 - (1 - ep) * ys) := by
  field_simp
  ring

end VapourSaturationOfCarrierGasBubbles
